import Mathlib

/-!
# Response of a flash-heated atomic layer deposition half-cycle to flux and base temperature

A laser pulse of uniform absorbed flux qs and duration ts heats a semi-infinite substrate initially at temperature Ts, driving a first-order Arrhenius surface reaction. Material properties and prefactor are constant; the film's thermal effects, losses and reaction heat are neglected. ks is conductivity times volumetric heat capacity, Es the activation energy divided by the gas constant. The surface temperature T rises by dS to its peak TpS; rS (also rs) is dS/TpS, and bS = Es·dS/TpS².

With s = time/ts, the reduced temperature θ = (T−Ts)/dS is √s during heating and √s−√(s−1) during cooling. thc is θ at s = 1+u. thy is θ expressed through y, defined by k(T)/k(TpS) = exp(−bS·y) for the rate constant k.

The reacted fraction is 1−exp(−Γ), where Γ = k(TpS)·t_eff. For large bS, the equivalent isothermal time t_eff is 2·ts·TpS²/(Es·dS) to leading order.
-/

open Real

namespace ResponseOfAFlashHeatedAtomic

/-- For y > 0, the reduced temperature θ = 1 − y/(1 + rs·y) satisfies (1 − θ)/(1 − rs·(1 − θ)) = y. -/
theorem reduced_temperature_inverts_y (y rs thy : ℝ) (hy : 0 < y) (hrs : 0 < rs) (hne : 1 - rs * (1 - thy) ≠ 0)
    (ethy : thy = 1 - y / (1 + rs * y)) :
    (1 - thy) / (1 - rs * (1 - thy)) = y := by
  subst ethy
  field_simp
  ring

/-- For θ = 1 − y/(1 + rs·y) with y > 0, the quantity (TpS/T − 1)/rs equals y, where the temperature ratio T/TpS is written as 1 − rs + rs·θ. -/
theorem y_is_scaled_excess_of_inverse_temperature (y rs thy : ℝ) (hy : 0 < y) (hrs : 0 < rs) (hne : 1 - rs + rs * thy ≠ 0)
    (ethy : thy = 1 - y / (1 + rs * y)) :
    (1 / (1 - rs + rs * thy) - 1) / rs = y := by
  subst ethy
  field_simp
  ring

/-- During cooling, the reduced time s = 1 + u follows from the reduced temperature θ = √(1 + u) − √u as s = (θ + 1/θ)²/4. -/
theorem cooling_time_from_reduced_temperature (u thc : ℝ) (hu : 0 < u) (hne : thc ≠ 0) (ethc : thc = √(1 + u) - √u) :
    (thc + 1 / thc) ^ 2 / 4 = 1 + u := by
  subst ethc
  grind

/-- For y > 0, the reduced temperature θ = 1 − y/(1 + rs·y) satisfies −dθ/dy = 1/(1 + rs·y)². -/
theorem derivative_of_reduced_temperature_in_y (y rs : ℝ) (hy : 0 < y) (hrs : 0 < rs) :
    -deriv (fun y ↦ 1 - y / (1 + rs * y)) y = 1 / (1 + rs * y) ^ 2 := by
  have hder : HasDerivAt (fun y ↦ 1 - y / (1 + rs * y)) _ y :=
    ((hasDerivAt_id' _).fun_div (((hasDerivAt_id' _).const_mul rs).const_add 1) (by positivity)).const_sub 1
  rw [hder.deriv]
  ring

/-- The combined time weight of heating and cooling, |ds/dy| = (3θ + θ⁻³)/(2(1 + rs·y)²) with θ = 1 − y/(1 + rs·y), equals 2 at the temperature peak y = 0. -/
theorem time_weight_at_peak_eq_two (rs : ℝ) (hrs : 0 < rs) (hne : 2 * (1 + rs * 0) ^ 2 ≠ 0) (hne1 : 1 + rs * 0 ≠ 0)
    (hne2 : (1 - 0 / (1 + rs * 0)) ^ 3 ≠ 0) :
    (3 * (1 - 0 / (1 + rs * 0)) + 1 / (1 - 0 / (1 + rs * 0)) ^ 3) / (2 * (1 + rs * 0) ^ 2) = 2 := by
  ring

/-- The derivative with respect to y of the combined time weight of heating and cooling equals −4·rs at the temperature peak y = 0. -/
theorem time_weight_derivative_at_peak (rs : ℝ) (hrs : 0 < rs) (hne : 2 * (1 + rs * 0) ^ 2 ≠ 0) (hne1 : 1 + rs * 0 ≠ 0)
    (hne2 : (1 - 0 / (1 + rs * 0)) ^ 3 ≠ 0) :
    deriv (fun y ↦ (3 * (1 - y / (1 + rs * y)) + 1 / (1 - y / (1 + rs * y)) ^ 3) / (2 * (1 + rs * y) ^ 2)) 0 = (-4) * rs := by
  have hder : HasDerivAt (fun y ↦ (3 * (1 - y / (1 + rs * y)) + 1 / (1 - y / (1 + rs * y)) ^ 3) / (2 * (1 + rs * y) ^ 2)) _ 0 :=
    (((((hasDerivAt_id' _).fun_div (((hasDerivAt_id' _).const_mul rs).const_add 1) (by positivity)).const_sub 1).const_mul 3).fun_add ((hasDerivAt_const _ 1).fun_div ((((hasDerivAt_id' _).fun_div (((hasDerivAt_id' _).const_mul rs).const_add 1) (by positivity)).const_sub 1).fun_pow 3) (by positivity))).fun_div (((((hasDerivAt_id' _).const_mul rs).const_add 1).fun_pow 2).const_mul 2) (by positivity)
  rw [hder.deriv]
  ring

/-- The leading-order equivalent time has logarithmic slope d ln t_eff/d ln qs = 2·rS − 1 with respect to the flux, the other parameters being fixed. -/
theorem leading_equivalent_time_log_slope_in_flux (qs ts ks Ts Es dS TpS rS : ℝ) (hqs : 0 < qs) (hts : 0 < ts) (hks : 0 < ks)
    (hTs : 0 < Ts) (hEs : 0 < Es) (edS : dS = 2 * qs * √(ts / (π * ks)))
    (eTpS : TpS = Ts + dS) (erS : rS = dS / TpS) :
    qs * deriv (fun qs ↦ log (2 * ts * (Ts + 2 * qs * √(ts / (π * ks))) ^ 2 / (Es * (2 * qs * √(ts / (π * ks)))))) qs = 2 * rS - 1 := by
  subst erS eTpS edS
  have hder : HasDerivAt (fun qs ↦ log (2 * ts * (Ts + 2 * qs * √(ts / (π * ks))) ^ 2 / (Es * (2 * qs * √(ts / (π * ks)))))) _ qs :=
    (((((((hasDerivAt_id' _).const_mul 2).mul_const (√(ts / (π * ks)))).const_add Ts).fun_pow 2).const_mul (2 * ts)).fun_div ((((hasDerivAt_id' _).const_mul 2).mul_const (√(ts / (π * ks)))).const_mul Es) (by positivity)).log (by positivity)
  rw [hder.deriv]
  field_simp
  ring

/-- The leading-order equivalent time has logarithmic slope d ln t_eff/d ln Ts = 2(1 − rS) with respect to the base temperature, the other parameters being fixed. -/
theorem leading_equivalent_time_log_slope_in_base_temperature (qs ts ks Ts Es dS TpS rS : ℝ) (hqs : 0 < qs) (hts : 0 < ts) (hks : 0 < ks)
    (hTs : 0 < Ts) (hEs : 0 < Es) (edS : dS = 2 * qs * √(ts / (π * ks)))
    (eTpS : TpS = Ts + dS) (erS : rS = dS / TpS) :
    Ts * deriv (fun Ts ↦ log (2 * ts * (Ts + 2 * qs * √(ts / (π * ks))) ^ 2 / (Es * (2 * qs * √(ts / (π * ks)))))) Ts = 2 * (1 - rS) := by
  subst erS eTpS edS
  have hder : HasDerivAt (fun Ts ↦ log (2 * ts * (Ts + 2 * qs * √(ts / (π * ks))) ^ 2 / (Es * (2 * qs * √(ts / (π * ks)))))) _ Ts :=
    (((((hasDerivAt_id' _).add_const (2 * qs * √(ts / (π * ks)))).fun_pow 2).const_mul (2 * ts)).div_const (Es * (2 * qs * √(ts / (π * ks))))).log (by positivity)
  rw [hder.deriv]
  field_simp
  ring

/-- The Arrhenius exponent at the peak, −Es/TpS, which is ln k(TpS) up to a constant, has slope bS with respect to the logarithm of the flux, the other parameters being fixed. -/
theorem peak_rate_log_slope_in_flux (qs ts ks Ts Es dS TpS bS : ℝ) (hqs : 0 < qs) (hts : 0 < ts) (hks : 0 < ks)
    (hTs : 0 < Ts) (hEs : 0 < Es) (edS : dS = 2 * qs * √(ts / (π * ks)))
    (eTpS : TpS = Ts + dS) (ebS : bS = Es * dS / TpS ^ 2) :
    qs * deriv (fun qs ↦ (-Es) / (Ts + 2 * qs * √(ts / (π * ks)))) qs = bS := by
  subst ebS eTpS edS
  have hder : HasDerivAt (fun qs ↦ (-Es) / (Ts + 2 * qs * √(ts / (π * ks)))) _ qs :=
    (hasDerivAt_const _ (-Es)).fun_div ((((hasDerivAt_id' _).const_mul 2).mul_const (√(ts / (π * ks)))).const_add Ts) (by positivity)
  rw [hder.deriv]
  ring

/-- The Arrhenius exponent at the peak, −Es/TpS, has slope (1 − rS)·bS/rS with respect to the logarithm of the base temperature, the other parameters being fixed. -/
theorem peak_rate_log_slope_in_base_temperature (qs ts ks Ts Es dS TpS bS rS : ℝ) (hqs : 0 < qs) (hts : 0 < ts) (hks : 0 < ks)
    (hTs : 0 < Ts) (hEs : 0 < Es) (edS : dS = 2 * qs * √(ts / (π * ks)))
    (eTpS : TpS = Ts + dS) (ebS : bS = Es * dS / TpS ^ 2) (erS : rS = dS / TpS) :
    Ts * deriv (fun Ts ↦ (-Es) / (Ts + 2 * qs * √(ts / (π * ks)))) Ts = (1 - rS) * bS / rS := by
  subst erS ebS eTpS edS
  have hder : HasDerivAt (fun Ts ↦ (-Es) / (Ts + 2 * qs * √(ts / (π * ks)))) _ Ts :=
    (hasDerivAt_const _ (-Es)).fun_div ((hasDerivAt_id' _).add_const (2 * qs * √(ts / (π * ks)))) (by positivity)
  rw [hder.deriv]
  field_simp
  ring

/-- With the leading-order equivalent time, ln t_eff − Es/TpS, which is ln Γ up to a constant, has slope bS + 2·rS − 1 with respect to the logarithm of the flux, the other parameters being fixed. -/
theorem leading_integrated_rate_log_slope_in_flux (qs ts ks Ts Es dS TpS bS rS : ℝ) (hqs : 0 < qs) (hts : 0 < ts) (hks : 0 < ks)
    (hTs : 0 < Ts) (hEs : 0 < Es) (edS : dS = 2 * qs * √(ts / (π * ks)))
    (eTpS : TpS = Ts + dS) (ebS : bS = Es * dS / TpS ^ 2) (erS : rS = dS / TpS) :
    qs * deriv (fun qs ↦ log (2 * ts * (Ts + 2 * qs * √(ts / (π * ks))) ^ 2 / (Es * (2 * qs * √(ts / (π * ks))))) - Es / (Ts + 2 * qs * √(ts / (π * ks)))) qs = bS + 2 * rS - 1 := by
  subst erS ebS eTpS edS
  have hder : HasDerivAt (fun qs ↦ log (2 * ts * (Ts + 2 * qs * √(ts / (π * ks))) ^ 2 / (Es * (2 * qs * √(ts / (π * ks))))) - Es / (Ts + 2 * qs * √(ts / (π * ks)))) _ qs :=
    ((((((((hasDerivAt_id' _).const_mul 2).mul_const (√(ts / (π * ks)))).const_add Ts).fun_pow 2).const_mul (2 * ts)).fun_div ((((hasDerivAt_id' _).const_mul 2).mul_const (√(ts / (π * ks)))).const_mul Es) (by positivity)).log (by positivity)).fun_sub ((hasDerivAt_const _ Es).fun_div ((((hasDerivAt_id' _).const_mul 2).mul_const (√(ts / (π * ks)))).const_add Ts) (by positivity))
  rw [hder.deriv]
  field_simp
  ring

/-- With the leading-order equivalent time, ln t_eff − Es/TpS, which is ln Γ up to a constant, has slope (1 − rS)(2 + bS/rS) with respect to the logarithm of the base temperature, the other parameters being fixed. -/
theorem leading_integrated_rate_log_slope_in_base_temperature (qs ts ks Ts Es dS TpS bS rS : ℝ) (hqs : 0 < qs) (hts : 0 < ts) (hks : 0 < ks)
    (hTs : 0 < Ts) (hEs : 0 < Es) (edS : dS = 2 * qs * √(ts / (π * ks)))
    (eTpS : TpS = Ts + dS) (ebS : bS = Es * dS / TpS ^ 2) (erS : rS = dS / TpS) :
    Ts * deriv (fun Ts ↦ log (2 * ts * (Ts + 2 * qs * √(ts / (π * ks))) ^ 2 / (Es * (2 * qs * √(ts / (π * ks))))) - Es / (Ts + 2 * qs * √(ts / (π * ks)))) Ts = (1 - rS) * (2 + bS / rS) := by
  subst erS ebS eTpS edS
  have hder : HasDerivAt (fun Ts ↦ log (2 * ts * (Ts + 2 * qs * √(ts / (π * ks))) ^ 2 / (Es * (2 * qs * √(ts / (π * ks))))) - Es / (Ts + 2 * qs * √(ts / (π * ks)))) _ Ts :=
    ((((((hasDerivAt_id' _).add_const (2 * qs * √(ts / (π * ks)))).fun_pow 2).const_mul (2 * ts)).div_const (Es * (2 * qs * √(ts / (π * ks))))).log (by positivity)).fun_sub ((hasDerivAt_const _ Es).fun_div ((hasDerivAt_id' _).add_const (2 * qs * √(ts / (π * ks)))) (by positivity))
  rw [hder.deriv]
  field_simp
  ring

end ResponseOfAFlashHeatedAtomic
